import Mathlib

/-!
# Growth of V₂O₅ crystallites in an amorphous film: footprint radius and amorphous surface fraction

V₂O₅ crystallites grow in an amorphous vanadium oxide film during atomic layer deposition on a flat substrate. Point nuclei, N per area, are placed independently and uniformly at random and all start at cycle zero. The flat amorphous surface rises by a per cycle, and exposed crystal surfaces advance by b per cycle, equally in all directions, with b > a in the model. After n cycles (n is treated as continuous), the amorphous height is h = a·n. An isolated crystallite is bounded above by a sphere of radius b·n about its nucleus, which cuts the plane of the amorphous surface in a disc, the footprint, of radius r with r² = (b·n)² − (a·n)². The symbol x = πNr² is the summed footprint area per substrate area, counting overlaps multiply. On a large substrate, the fraction of the surface still amorphous, seen from above, is exp(−x).
-/

open Real

namespace GrowthOfVOCrystallitesIn

/-- For positive growth rates a, b and positive cycle number n, the expression (b·n)² − (a·n)² for the squared footprint radius equals the squared amorphous height (a·n)² times (b/a)² − 1. -/
theorem footprint_radius_sq_eq_height_sq_mul_growth_ratio_sq_sub_one (a b n : ℝ) (ha : 0 < a) (hb : 0 < b) (hn : 0 < n) :
    (b * n) ^ 2 - (a * n) ^ 2 = (a * n) ^ 2 * ((b / a) ^ 2 - 1) := by
  field_simp

/-- For x > 0, the derivative of the amorphous surface fraction exp(−x) with respect to x, the summed footprint area per substrate area, equals minus that fraction. -/
theorem deriv_amorphous_fraction_eq_neg_amorphous_fraction (x : ℝ) (hx : 0 < x) :
    deriv (fun x ↦ exp (-x)) x = -exp (-x) := by
  have hder : HasDerivAt (fun x ↦ exp (-x)) _ x :=
    (hasDerivAt_id' _).fun_neg.exp
  rw [hder.deriv]
  ring

end GrowthOfVOCrystallitesIn
